import Mathlib

/-!
# Water in silica glass as molecules and hydroxyl groups

Silica glass of fixed volume, in equilibrium with ideal water vapour at pressure p, dissolves water as molecules in cavities and as hydroxyl groups (H₂O + Si–O–Si ⇌ 2 SiOH), placed independently on their sites. Per volume there are nm1 molecules, nh1 hydroxyl groups, ns1 silicon atoms, Mm cavities and Mh silicon bond ends (hydroxyl sites). With site filling, the molecular and hydroxyl densities are ap/(1 + ap/Mm) and b√p/(1 + b√p/Mh), where a and b are the temperature-dependent coefficients of the dilute laws ap and b√p. Each hydroxyl group counts as half a water unit. In the dilute laws, r = 2a√p/b is the ratio of water held as molecules to water held as hydroxyl, cs = b²/(4a) is the water density in each form at r = 1, and the total is cs(r² + r).
-/

open Real

namespace WaterInSilicaGlassAsMolecules

/-- The oxygen in the remaining bridges, the hydroxyl groups and the molecules adds up to that of the dry glass, 2·ns1, plus one atom for each of the (2·nm1 + nh1)/2 dissolved water units per volume. -/
theorem oxygen_density_eq_dry_glass_plus_water_units (nm1 nh1 ns1 : ℝ) (hnm1 : 0 < nm1) (hnh1 : 0 < nh1) (hns1 : 0 < ns1) :
    2 * ns1 - nh1 / 2 + nh1 + nm1 = 2 * ns1 + (2 * nm1 + nh1) / 2 := by
  ring

/-- The dilute total ap + b√p/2 exceeds the total water density with site filling by x·ap + θ·b√p/2, where x = ap/(Mm + ap) and θ = b√p/(Mh + b√p) are the occupancies of the cavities and the bond ends. -/
theorem dilute_isotherm_excess_eq_occupancy_weighted_terms (a b p Mm Mh : ℝ) (ha : 0 < a) (hb : 0 < b) (hp : 0 < p) (hMm : 0 < Mm) (hMh : 0 < Mh) :
    a * p + b * √p / 2 - a * p / (1 + a * p / Mm) - b * √p / (2 * (1 + b * √p / Mh)) = a * p / (Mm + a * p) * a * p + b * √p / (Mh + b * √p) * b * √p / 2 := by
  field_simp
  ring

/-- The expression (2r + 1)/(2(r + 1)) for the local pressure exponent of the dilute solubility equals (1 + φ)/2, where φ = r/(1 + r) is the share of the water held as molecules. -/
theorem pressure_exponent_expression_in_terms_of_molecular_share (r : ℝ) (hr : 0 < r) :
    (2 * r + 1) / (2 * (r + 1)) = (1 + r / (1 + r)) / 2 := by
  field_simp
  ring

/-- The two sides of the condition for equal water shares with site filling, taken in the cleared form 1 + cs·r²/Mm = r(1 + 2·cs·r/Mh), differ by εr² − r + 1, where ε = cs(1/Mm − 2/Mh). -/
theorem cleared_equal_share_condition_as_quadratic (r Mm Mh cs : ℝ) (hr : 0 < r) (hMm : 0 < Mm) (hMh : 0 < Mh) (hcs : 0 < cs) :
    1 + cs * r ^ 2 / Mm - r * (1 + 2 * cs * r / Mh) = cs * (1 / Mm - 2 / Mh) * r ^ 2 - r + 1 := by
  ring

end WaterInSilicaGlassAsMolecules
